import Mathlib

/-!
# Donor dose and first moment from two threshold voltages

Two fully depleted n-channels, each between a gate oxide and a field-free insulating substrate, have the same donor profile and the same flat-band voltage VF, but different oxide thicknesses t1 and t2. Their threshold voltages are Va and Vb, respectively. The elementary charge is q, and es and eo are the absolute permittivities of the semiconductor and the oxide. Do is the dose, the net number of ionised donors per area. Mo is the first moment of the profile, the integral of depth times net donor density over the channel, with depth measured from the oxide interface. The premise is the threshold formula V = VF − q·(Mo/es + Do·t/eo) for oxide thickness t, taken at t1 and t2.
-/

open Real

namespace DonorDoseAndFirstMomentFrom

/-- The donor dose equals −eo/q times the slope of the threshold voltage against oxide thickness, taken between the two channels. -/
theorem dose_from_two_thresholds (q es eo VF Mo Do t1 t2 Va Vb : ℝ) (hq : 0 < q) (hes : 0 < es) (heo : 0 < eo)
    (hVF : 0 < VF) (hMo : 0 < Mo) (hDo : 0 < Do) (ht1 : 0 < t1) (ht2 : 0 < t2)
    (hne : q * (t2 - t1) ≠ 0) (eVa : Va = VF - q * (Mo / es + Do * t1 / eo))
    (eVb : Vb = VF - q * (Mo / es + Do * t2 / eo)) :
    (-eo) * (Vb - Va) / (q * (t2 - t1)) = Do := by
  subst eVb eVa
  grind

/-- The first moment of the donor profile equals es/q times the flat-band voltage minus the threshold voltage extrapolated linearly to zero oxide thickness. -/
theorem first_moment_from_two_thresholds (q es eo VF Mo Do t1 t2 Va Vb : ℝ) (hq : 0 < q) (hes : 0 < es) (heo : 0 < eo)
    (hVF : 0 < VF) (hMo : 0 < Mo) (hDo : 0 < Do) (ht1 : 0 < t1) (ht2 : 0 < t2)
    (hne : t2 - t1 ≠ 0) (eVa : Va = VF - q * (Mo / es + Do * t1 / eo))
    (eVb : Vb = VF - q * (Mo / es + Do * t2 / eo)) :
    es / q * (VF - (Va * t2 - Vb * t1) / (t2 - t1)) = Mo := by
  subst eVb eVa
  field_simp
  ring

end DonorDoseAndFirstMomentFrom
